import Mathlib

/-!
# Hydrogen error of a two-gate sensor array with unknown ammonia

A palladium-gate and a platinum-gate sensor respond linearly to small changes in the partial pressures of hydrogen and ammonia, both unknown. The noise has zero mean, is independent between the gates and has standard deviation s in each. The hydrogen error σ is the least standard error of a linear unbiased estimate of the hydrogen change. With palladium sensitivities g1 to hydrogen and g2 to ammonia, and platinum sensitivities h1 and h2 likewise, the premise is σ²/s² = (g2² + h2²)/(g1·h2 − h1·g2)².

In the first two theorems r = (h2/h1)/(g2/g1), the platinum gate's ammonia-to-hydrogen sensitivity ratio divided by the palladium gate's; in the first, h2 appears as r·h1·g2/g1. In the third theorem r is the inverse, (g2/g1)/(h2/h1), and r = 0 stands for the limit of large h2.
-/

open Real

namespace HydrogenErrorOfATwoGate

/-- The squared hydrogen error in units of s², written with the gate sensitivities, equals (1 + (h1/g1)²·r²)/(h1²·(1 − r)²) when the denominators are non-zero. -/
theorem hydrogen_variance_in_terms_of_selectivity_ratio (g1 g2 h1 r : ℝ) (hg1 : 0 < g1) (hg2 : 0 < g2) (hh1 : 0 < h1) (hr : 0 < r)
    (hne : (g1 * (r * h1 * g2 / g1) - h1 * g2) ^ 2 ≠ 0) (hne1 : h1 ^ 2 * (1 - r) ^ 2 ≠ 0) :
    (g2 ^ 2 + (r * h1 * g2 / g1) ^ 2) / (g1 * (r * h1 * g2 / g1) - h1 * g2) ^ 2 = (1 + (h1 / g1) ^ 2 * r ^ 2) / (h1 ^ 2 * (1 - r) ^ 2) := by
  field_simp
  ring

/-- The hydrogen error in units of s/h1, as a function of the selectivity ratio r, has slope 1 at r = 0. -/
theorem hydrogen_error_slope_at_zero_selectivity_ratio (g1 h1 : ℝ) (hg1 : 0 < g1) (hh1 : 0 < h1) :
    deriv (fun r ↦ √(1 + (h1 / g1) ^ 2 * r ^ 2) / (1 - r)) 0 = 1 := by
  have hder : HasDerivAt (fun r ↦ √(1 + (h1 / g1) ^ 2 * r ^ 2) / (1 - r)) _ 0 :=
    (((((hasDerivAt_id' _).fun_pow 2).const_mul ((h1 / g1) ^ 2)).const_add 1).sqrt (by positivity)).fun_div ((hasDerivAt_id' _).const_sub 1) (by positivity)
  rw [hder.deriv]
  norm_num

/-- The hydrogen error in units of s/g1, as a function of the inverse selectivity ratio r, has slope 1 at r = 0. -/
theorem hydrogen_error_slope_at_zero_inverse_selectivity_ratio (g1 h1 : ℝ) (hg1 : 0 < g1) (hh1 : 0 < h1) :
    deriv (fun r ↦ √(1 + (g1 / h1) ^ 2 * r ^ 2) / (1 - r)) 0 = 1 := by
  have hder : HasDerivAt (fun r ↦ √(1 + (g1 / h1) ^ 2 * r ^ 2) / (1 - r)) _ 0 :=
    (((((hasDerivAt_id' _).fun_pow 2).const_mul ((g1 / h1) ^ 2)).const_add 1).sqrt (by positivity)).fun_div ((hasDerivAt_id' _).const_sub 1) (by positivity)
  rw [hder.deriv]
  norm_num

end HydrogenErrorOfATwoGate
